import Mathlib

/-!
# CO pressure at the buried interface during passive oxidation of silicon carbide

Silicon carbide oxidises by SiC + 3/2 O₂ → SiO₂ + CO beneath a planar oxide of thickness X, in CO-free oxygen of pressure P. Both gases obey Henry's law and diffuse with steady profiles; the interfacial reaction is irreversible and first order (rate constant k).

With fast surface exchange, the interfacial CO pressure is P∗·d/(1+d), with ceiling P∗ = (2/3)·rs·P. Here d = kX/D_O is the Damköhler number (D_O: O₂ diffusivity), rs the O₂-to-CO permeability ratio, and fs = d/(1+d). Growth from zero thickness gives (1+d)² = 1+tau, where tau = Bt(k/D_O)² is reduced time (t: time, B: parabolic rate constant).

With finite surface exchange, the CO pressure is P∗·fs·(1+bc)/(1+fs·bo), where bo and bc are the O₂ and CO exchange lengths (diffusivity over surface transfer velocity) divided by X. The variable w scales both lengths together.
-/

open Real

namespace CoPressureAtTheBuriedInterface

/-- For a positive Damköhler number d, the reaction-limited asymptote d exceeds the fraction d/(1+d) of the CO pressure ceiling by the factor 1 + d. -/
theorem reaction_limited_overestimate_factor (d : ℝ) (hd : 0 < d) :
    d / (d / (1 + d)) = 1 + d := by
  field_simp

/-- For a positive Damköhler number d, the diffusion-limited asymptote 1 exceeds the fraction d/(1+d) of the CO pressure ceiling by the factor 1 + 1/d. -/
theorem diffusion_limited_overestimate_factor (d : ℝ) (hd : 0 < d) :
    1 / (d / (1 + d)) = 1 + 1 / d := by
  field_simp
  ring

/-- The expression (2/3)·rs·d/(1+d) for the ratio of interfacial CO pressure to applied oxygen pressure equals 1 at d = 3/(2·rs − 3), for positive rs and nonzero denominators. -/
theorem co_to_oxygen_pressure_ratio_eq_one_at_threshold (rs : ℝ) (hrs : 0 < rs) (hne : 1 + 3 / (2 * rs - 3) ≠ 0) (hne1 : 2 * rs - 3 ≠ 0) :
    2 / 3 * rs * (3 / (2 * rs - 3)) / (1 + 3 / (2 * rs - 3)) = 1 := by
  field_simp
  ring

/-- With the Damköhler number d = √(1+tau) − 1 at positive reduced time tau, the fraction d/(1+d) of the CO pressure ceiling equals 1 − 1/√(1+tau). -/
theorem ceiling_fraction_in_terms_of_reduced_time (tau : ℝ) (htau : 0 < tau) (hne : 1 + (√(1 + tau) - 1) ≠ 0) :
    (√(1 + tau) - 1) / (1 + (√(1 + tau) - 1)) = 1 - 1 / √(1 + tau) := by
  field_simp
  ring

/-- When both exchange lengths are scaled by w, the CO pressure in units of P∗, fs·(1 + w·bc)/(1 + fs·w·bo), has derivative fs·(bc − fs·bo) with respect to w at the fast-exchange limit w = 0. -/
theorem first_order_surface_exchange_correction (bo bc fs : ℝ) (hbo : 0 < bo) (hbc : 0 < bc) (hfs : 0 < fs) (hne : 1 + fs * 0 * bo ≠ 0) :
    deriv (fun w ↦ fs * (1 + w * bc) / (1 + fs * w * bo)) 0 = fs * (bc - fs * bo) := by
  have hder : HasDerivAt (fun w ↦ fs * (1 + w * bc) / (1 + fs * w * bo)) _ 0 :=
    ((((hasDerivAt_id' _).mul_const bc).const_add 1).const_mul fs).fun_div ((((hasDerivAt_id' _).const_mul fs).mul_const bo).const_add 1) (by positivity)
  rw [hder.deriv]
  ring

end CoPressureAtTheBuriedInterface
